import Mathlib

/-!
# Acid speed-up on deprotection in a free-volume resist model: two derivatives of its exponent

During the bake of an acetal-protected phenolic resist, photoacid removes acetal groups, which changes the acid's diffusivity D. The model assumes the free-volume form D(x) = A·exp(−B/(f0 + g·x)). Here x is the fraction of acetal groups removed, f0 is the fractional free volume of the protected polymer, g is its change on complete deprotection, A is a prefactor, and B is a constant taken as proportional to the size of the hole the acid needs for a jump. The natural logarithm of the speed-up D(x)/D(0) is then the exponent Λ = B·g·x/(f0·(f0 + g·x)). The theorems start from this expression and assume that B, f0, g and x are positive; log denotes the natural logarithm. A hotter bake is modelled as an increase of f0 at fixed B, g and x.
-/

open Real

namespace AcidSpeedUpOnDeprotectionIn

/-- The derivative of the speed-up exponent Λ with respect to the deprotected fraction x, at fixed B, f0 and g, is B·g/(f0 + g·x)². -/
theorem speedup_exponent_deriv_wrt_deprotected_fraction (B f0 g x : ℝ) (hB : 0 < B) (hf0 : 0 < f0) (hg : 0 < g) (hx : 0 < x) :
    deriv (fun x ↦ B * g * x / (f0 * (f0 + g * x))) x = B * g / (f0 + g * x) ^ 2 := by
  have hder : HasDerivAt (fun x ↦ B * g * x / (f0 * (f0 + g * x))) _ x :=
    ((hasDerivAt_id' _).const_mul (B * g)).fun_div ((((hasDerivAt_id' _).const_mul g).const_add f0).const_mul f0) (by positivity)
  rw [hder.deriv]
  field_simp
  ring

/-- The derivative of ln Λ with respect to the protected polymer's free volume f0, at fixed B, g and x, is −(1/f0 + 1/(f0 + g·x)). This is the relative rate of change of the speed-up exponent Λ with f0. -/
theorem log_speedup_exponent_deriv_wrt_initial_free_volume (B f0 g x : ℝ) (hB : 0 < B) (hf0 : 0 < f0) (hg : 0 < g) (hx : 0 < x) :
    deriv (fun f0 ↦ log (B * g * x / (f0 * (f0 + g * x)))) f0 = -(1 / f0 + 1 / (f0 + g * x)) := by
  have hder : HasDerivAt (fun f0 ↦ log (B * g * x / (f0 * (f0 + g * x)))) _ f0 :=
    ((hasDerivAt_const _ (B * g * x)).fun_div ((hasDerivAt_id' _).fun_mul ((hasDerivAt_id' _).add_const (g * x))) (by positivity)).log (by positivity)
  rw [hder.deriv]
  field_simp
  ring

end AcidSpeedUpOnDeprotectionIn
